import Mathlib

/-!
# Gibbs function and entropy production in a martensitic transformation

A crystal transforms with hysteresis from austenite to martensite and can be loaded along one axis. Energies, entropies and heat capacities are per unit reference volume. Both phases have the same constant heat capacity c and Young's modulus Y, and thermal expansion is neglected. The temperature is t, and t0 is the equilibrium temperature of the two phases at zero stress. The latent heat q > 0 is released when martensite forms at zero stress. The tensile stress is s, and st is the transformation strain, here positive. Martensite has the internal energy c·t − q + s²/(2Y), the entropy c·log(t/t0) − q/t0, counted from stress-free austenite at t0, and the strain s/Y + st. On stress-free cooling, martensite starts to form at the temperature ts, with the surroundings held at ts.
-/

open Real

namespace GibbsFunctionAndEntropyProductionIn

/-- The derivative of the Gibbs function of martensite with respect to temperature, at constant tensile stress, is minus the entropy of martensite. -/
theorem deriv_martensite_gibbs_eq_neg_entropy (t t0 q s c Y st : ℝ) (ht : 0 < t) (ht0 : 0 < t0) (hq : 0 < q) (hs : 0 < s) (hc : 0 < c)
    (hY : 0 < Y) (hst : 0 < st) :
    deriv (fun t ↦ c * t - q + s ^ 2 / (2 * Y) - t * (c * log (t / t0) - q / t0) - s * (s / Y + st)) t = -(c * log (t / t0) - q / t0) := by
  have hder : HasDerivAt (fun t ↦ c * t - q + s ^ 2 / (2 * Y) - t * (c * log (t / t0) - q / t0) - s * (s / Y + st)) _ t :=
    (((((hasDerivAt_id' _).const_mul c).sub_const q).add_const (s ^ 2 / (2 * Y))).fun_sub ((hasDerivAt_id' _).fun_mul (((((hasDerivAt_id' _).div_const t0).log (by positivity)).const_mul c).sub_const (q / t0)))).sub_const (s * (s / Y + st))
  rw [hder.deriv]
  field_simp
  ring

/-- For the stress-free transformation at ts, the entropy received by the surroundings, q/ts, minus the entropy lost by the crystal, q/t0, gives q·(t0 − ts)/t0 when multiplied by ts. This is the amount by which the Gibbs function of martensite lies below that of austenite at ts. -/
theorem start_temp_mul_entropy_production_eq_driving_force (t0 q ts : ℝ) (ht0 : 0 < t0) (hq : 0 < q) (hts : 0 < ts) :
    ts * (q / ts - q / t0) = q * (t0 - ts) / t0 := by
  field_simp

end GibbsFunctionAndEntropyProductionIn
